import Mathlib

/-!
# End energy and end entropy of an open Ising chain

An open row of N two-state moments sᵢ = ±1, a model for Co atoms along a platinum step, has energy E = −J ∑ sᵢsᵢ₊₁, with equal nearest-neighbour couplings J > 0 and no magnetic field. It is in thermal equilibrium at temperature T > 0. Its free energy splits into a part proportional to N and a term for both ends together, fₛ = k_B·T·ln cosh(J/(k_B·T)). This expression is taken as given. The ends contribute Uₛ = ∂(βfₛ)/∂β to the internal energy and Sₛ = −∂fₛ/∂T to the entropy, where β = 1/(k_B·T).

In the theorems, j is the coupling J, b is the inverse thermal energy β, and y is the thermal energy k_B·T; log is the natural logarithm. Thus log(cosh(b·j)) is βfₛ, y·log(cosh(j/y)) is fₛ, and minus the derivative of fₛ with respect to y is Sₛ/k_B.
-/

open Real

namespace EndEnergyAndEndEntropyOf

/-- For positive β and J, the derivative of βfₛ = ln cosh(βJ) with respect to β, which is the internal energy of the ends, equals J·tanh(βJ). -/
theorem end_energy_eq_coupling_mul_tanh (b j : ℝ) (hb : 0 < b) (hj : 0 < j) :
    deriv (fun b ↦ log (cosh (b * j))) b = j * tanh (b * j) := by
  have hder : HasDerivAt (fun b ↦ log (cosh (b * j))) _ b :=
    ((hasDerivAt_id' _).mul_const j).cosh.log (by positivity)
  rw [hder.deriv]
  rw [Real.tanh_eq_sinh_div_cosh]
  field_simp

/-- For positive J and k_B·T, minus the derivative of the end free energy fₛ with respect to k_B·T, which is the entropy of the ends in units of k_B, equals K·tanh K − ln cosh K, with K = J/(k_B·T). -/
theorem end_entropy_eq_mul_tanh_sub_log_cosh (j y : ℝ) (hj : 0 < j) (hy : 0 < y) :
    -deriv (fun y ↦ y * log (cosh (j / y))) y = j / y * tanh (j / y) - log (cosh (j / y)) := by
  have hder : HasDerivAt (fun y ↦ y * log (cosh (j / y))) _ y :=
    (hasDerivAt_id' _).fun_mul (((hasDerivAt_const _ j).fun_div (hasDerivAt_id' _) (by positivity)).cosh.log (by positivity))
  rw [hder.deriv]
  simp only [Real.sinh_eq, Real.cosh_eq, Real.tanh_eq_sinh_div_cosh]
  field_simp
  ring

end EndEnergyAndEndEntropyOf
